import Mathlib

/-!
# Patterns on a cathode plated under a suppressor: bath resistance, short-wave growth rate and linear blocking

A flat cathode is plated at fixed cell voltage under a suppressor of coverage th. The uniform bath has conductivity sg; the gap has width Ls. Small disturbances of wavenumber p, with x = p·Ls, grow at the rate g_θ·[(u−Ns)/(u+ws) − ds·x²], where u = x·coth(x); the short-wave form replaces u by x. Here ws = (Ls/sg)·∂j/∂E at fixed coverage and Ns = −(Ls/sg)·dj/dE along the steady polarization curve, j being the deposition current density and E the cathodic overpotential. Further, ds = D/(g_θ·Ls²), with D the surface diffusivity and g_θ the derivative of the net adsorption rate with respect to coverage at fixed E. Ns, ws and ds are taken positive. Inside sinh, z is the distance from the cathode; elsewhere it stands for u. Linear blocking makes the current proportional to h = 1 − bb·th.
-/

open Real

namespace PatternsOnACathodePlatedUnder

/-- For the potential disturbance ψ(z) = sinh(p(Ls − z))/sinh(p·Ls), of unit amplitude at the cathode, the area-specific bath resistance −1/(sg·ψ′(0)) equals tanh(p·Ls)/(sg·p). The current density sg·ψ′(0) is assumed nonzero. -/
theorem bath_resistance_of_lateral_mode (p Ls sg : ℝ) (hp : 0 < p) (hLs : 0 < Ls) (hsg : 0 < sg)
    (hne : sg * deriv (fun z ↦ sinh (p * (Ls - z)) / sinh (p * Ls)) 0 ≠ 0) :
    (-1) / (sg * deriv (fun z ↦ sinh (p * (Ls - z)) / sinh (p * Ls)) 0) = tanh (p * Ls) / (sg * p) := by
  have hder : HasDerivAt (fun z ↦ sinh (p * (Ls - z)) / sinh (p * Ls)) _ 0 :=
    (((hasDerivAt_id' _).const_sub Ls).const_mul p).sinh.div_const (sinh (p * Ls))
  rw [hder.deriv]
  simp only [Real.sinh_eq, Real.cosh_eq, Real.tanh_eq_sinh_div_cosh]
  field_simp
  ring

/-- The scaled growth rate with a positive value z in the place of u, minus its short-wave form, equals (Ns + ws)(z − x)/((z + ws)(x + ws)). The diffusion term ds·x², common to both, is omitted. -/
theorem error_of_short_wave_growth_rate (z x ws Ns : ℝ) (hz : 0 < z) (hx : 0 < x) (hws : 0 < ws) (hNs : 0 < Ns) :
    (z - Ns) / (z + ws) - (x - Ns) / (x + ws) = (Ns + ws) * (z - x) / ((z + ws) * (x + ws)) := by
  field_simp
  ring

/-- The short-wave neutral curve (x − Ns)/(x²(x + ws)) is the value of ds at which the short-wave growth rate vanishes. For x > 0, its derivative with respect to x, multiplied by x³(x + ws)², equals −(2x² + (ws − 3Ns)x − 2Ns·ws). -/
theorem derivative_of_short_wave_neutral_curve (x ws Ns : ℝ) (hx : 0 < x) (hws : 0 < ws) (hNs : 0 < Ns) :
    x ^ 3 * (x + ws) ^ 2 * deriv (fun x ↦ (x - Ns) / (x ^ 2 * (x + ws))) x = -(2 * x ^ 2 + (ws - 3 * Ns) * x - 2 * Ns * ws) := by
  have hder : HasDerivAt (fun x ↦ (x - Ns) / (x ^ 2 * (x + ws))) _ x :=
    ((hasDerivAt_id' _).sub_const Ns).fun_div (((hasDerivAt_id' _).fun_pow 2).fun_mul ((hasDerivAt_id' _).add_const ws)) (by positivity)
  rw [hder.deriv]
  field_simp
  ring

/-- For x > 0, the derivative of the scaled short-wave growth rate (x − Ns)/(x + ws) − ds·x² with respect to the scaled wavenumber x is (Ns + ws)/(x + ws)² − 2·ds·x. -/
theorem derivative_of_short_wave_growth_rate (x ws Ns ds : ℝ) (hx : 0 < x) (hws : 0 < ws) (hNs : 0 < Ns) (hds : 0 < ds) :
    deriv (fun x ↦ (x - Ns) / (x + ws) - ds * x ^ 2) x = (Ns + ws) / (x + ws) ^ 2 - 2 * ds * x := by
  have hder : HasDerivAt (fun x ↦ (x - Ns) / (x + ws) - ds * x ^ 2) _ x :=
    (((hasDerivAt_id' _).sub_const Ns).fun_div ((hasDerivAt_id' _).add_const ws) (by positivity)).fun_sub (((hasDerivAt_id' _).fun_pow 2).const_mul ds)
  rw [hder.deriv]
  ring

/-- For linear blocking h = 1 − bb·th with th and bb positive and h ≠ 0, the coverage th minus the blocking sensitivity m = −th(1 − th)·d(ln h)/d(th) equals th(1 − bb)/(1 − bb·th). -/
theorem coverage_minus_blocking_sensitivity_for_linear_blocking (th bb : ℝ) (hth : 0 < th) (hbb : 0 < bb) (hne : 1 - bb * th ≠ 0) :
    th + th * (1 - th) * deriv (fun th ↦ log (1 - bb * th)) th = th * (1 - bb) / (1 - bb * th) := by
  have hder : HasDerivAt (fun th ↦ log (1 - bb * th)) _ th :=
    (((hasDerivAt_id' _).const_mul bb).const_sub 1).log hne
  rw [hder.deriv]
  grind

end PatternsOnACathodePlatedUnder
